# Truncation error of the Dyson series for bounded, time-independent Hamiltonians

Let a system with Hamiltonian $H_0$ be perturbed by $V$, where both are bounded, self-adjoint and constant in time. If the Dyson series for $e^{-i(H_0+V)t}$ is cut off after its first $n$ terms, the error at any time $t\ge 0$ has operator norm at most

$$\frac{(t\|V\|)^n}{n!}.$$

Units are chosen so that $\hbar=1$. The terms of the series are

$$D_0(t)=e^{-iH_0t},\qquad D_{k+1}(t)=-i\int_0^t e^{-iH_0(t-s)}\,V\,D_k(s)\,ds .$$

In $D_k$ the system evolves freely except for $k$ actions of the perturbation, integrated over the times at which they occur. When time-dependent perturbation theory is applied to a constant perturbation in a finite basis, the bound gives an order that suffices for a chosen accuracy and time. It depends on the size of $V$ but not on that of $H_0$.

## From the Schrödinger equation to the error bound

Write $U_0(t)=e^{-iH_0t}$ and $U(t)=e^{-i(H_0+V)t}$.

**Norm of a propagator.** For self-adjoint $H$, the adjoint of $e^{-iHt}$ is $e^{iHt}$. The two exponents commute, so the product of the exponentials is $1$. Since $\|a\|^2=\|a^\dagger a\|$ for every operator $a$, it follows that $\|e^{-iHt}\|^2=\|1\|\le 1$. Both $U_0$ and $U$ therefore have norm at most one.

**Integral equation.** Fix $t$ and follow the full evolution up to time $s$, then the free evolution from $s$ to $t$. The product rule gives

$$\frac{d}{ds}\big[U_0(t-s)U(s)\big]=U_0(t-s)\,(iH_0)\,U(s)+U_0(t-s)\,(-i)(H_0+V)\,U(s)=-i\,U_0(t-s)\,V\,U(s).$$

The product equals $U_0(t)$ at $s=0$ and $U(t)$ at $s=t$, so integration yields

$$U(t)=U_0(t)-i\int_0^t U_0(t-s)\,V\,U(s)\,ds .$$

**Recursion for the error.** Let $R_n(t)=U(t)-\sum_{k<n}D_k(t)$, so that $R_0=U$. Separate the term $D_0=U_0$ from the sum in $R_{n+1}$, then insert the integral equation and the definition of $D_{k+1}$:

$$R_{n+1}(t)=U(t)-U_0(t)-\sum_{k<n}D_{k+1}(t)=-i\int_0^t U_0(t-s)\,V\,R_n(s)\,ds .$$

The error obeys the recursion of the Dyson terms, but starts from the full propagator.

**Induction.** For $n=0$ the claim is $\|U(t)\|\le 1$. If the bound holds for $n$ at all times $s\ge 0$, then

$$\|R_{n+1}(t)\|\le\int_0^t\|V\|\,\frac{(s\|V\|)^n}{n!}\,ds=\frac{\|V\|^{n+1}}{n!}\,\frac{t^{n+1}}{n+1}=\frac{(t\|V\|)^{n+1}}{(n+1)!}.$$

For fixed $t$ the right-hand side tends to zero as $n$ grows, because $n!$ grows faster than the $n$-th power of any fixed number. The series therefore converges in norm to $U(t)$.

**No free Hamiltonian.** If $H_0=0$, then $D_0=1$. Assuming $D_k(s)=(-iV)^ks^k/k!$, the recursion gives

$$D_{k+1}(t)=(-iV)^{k+1}\int_0^t\frac{s^k}{k!}\,ds=\frac{(-iVt)^{k+1}}{(k+1)!},$$

so the Dyson series is the Taylor series of $e^{-iVt}$.

## Propagators and Dyson terms as elements of a C*-algebra

The operators are elements of a type `A` with the structure `CStarAlgebra A`: a complete complex algebra with a unit, an adjoint written `star`, and a norm satisfying $\|a^\dagger a\|=\|a\|^2$. The bounded operators on a Hilbert space are the main example.

```lean
import Mathlib

namespace DysonSeries

noncomputable section

variable {A : Type*} [CStarAlgebra A]
```

The function `propagator` takes a Hamiltonian and a real time, and returns the exponential of $t\,(-iH)$. Its definition does not require `H` to be self-adjoint; that hypothesis appears only where a norm is estimated.

```lean
/-- The propagator `exp(-iHt)` of a time-independent Hamiltonian `H`, with `ħ = 1`. -/
def propagator (H : A) (t : ℝ) : A :=
  NormedSpace.exp (t • ((-Complex.I) • H))
```

The Dyson terms are defined by recursion on the order `k`, exactly as above. Textbooks often state the series in the interaction picture, for a perturbation that varies in time. Here `V` is constant and the terms are in the Schrödinger picture, with the free evolution kept inside each term.

```lean
/-- The Dyson terms: `D₀(t) = exp(-iH₀t)`, and `D_(k+1)(t)` is `-i` times the integral
over `s` from `0` to `t` of `exp(-iH₀(t-s)) V D_k(s)`. -/
def dysonTerm (H₀ V : A) : ℕ → ℝ → A
  | 0 => fun t => propagator H₀ t
  | k + 1 => fun t =>
      (-Complex.I) • ∫ s in (0 : ℝ)..t, propagator H₀ (t - s) * V * dysonTerm H₀ V k s
```

## Evolution equation and norm

The first lemma is the Schrödinger equation $dU/dt=-iHU$, taken from Mathlib's derivative of the exponential. Continuity in time follows from differentiability.

```lean
/-- The propagator solves the Schrödinger equation `dU/dt = -iHU`. -/
theorem hasDerivAt_propagator (H : A) (t : ℝ) :
    HasDerivAt (propagator H) (((-Complex.I) • H) * propagator H t) t :=
  hasDerivAt_exp_smul_const' ((-Complex.I) • H) t

/-- The propagator depends continuously on time. -/
theorem continuous_propagator (H : A) : Continuous (propagator H) :=
  continuous_iff_continuousAt.2 fun t => (hasDerivAt_propagator H t).continuousAt
```

In the norm estimate, `e` states that the generator changes sign under the adjoint, and `hU` is the resulting identity $U^\dagger U=1$. The norm identity is then used twice. Applied to the unit it gives $\|1\|=\|1\|^2$, hence $\|1\|\le 1$; applied to the propagator it gives $\|U\|^2=\|1\|$. The statement says "at most one" because in the zero algebra the unit has norm zero.

```lean
/-- The propagator of a self-adjoint Hamiltonian has norm at most one. -/
theorem norm_propagator_le_one {H : A} (hH : IsSelfAdjoint H) (t : ℝ) :
    ‖propagator H t‖ ≤ 1 := by
  -- the generator is anti-self-adjoint, so the propagator is unitary
  have hU : star (propagator H t) * propagator H t = 1 := by
    let : NormedAlgebra ℚ A := NormedAlgebra.restrictScalars ℚ ℂ A
    have e : star (t • ((-Complex.I) • H)) = -(t • ((-Complex.I) • H)) := by
      simp [hH.star_eq]
    unfold propagator
    rw [NormedSpace.star_exp, e,
      ← NormedSpace.exp_add_of_commute (Commute.neg_left (Commute.refl _)),
      neg_add_cancel, NormedSpace.exp_zero]
  -- the C*-identity turns unitarity into a norm bound
  have h1 : ‖(1 : A)‖ = ‖(1 : A)‖ * ‖(1 : A)‖ := by
    simpa using CStarRing.norm_star_mul_self (x := (1 : A))
  have h2 : ‖(1 : A)‖ = ‖propagator H t‖ * ‖propagator H t‖ := by
    rw [← hU]
    exact CStarRing.norm_star_mul_self
  have h3 : ‖(1 : A)‖ ≤ 1 := by nlinarith [norm_nonneg (1 : A)]
  nlinarith [norm_nonneg (propagator H t)]
```

## The integral equation

The theorem `duhamel` is the integral equation for $U$, often called the Dyson equation in the time domain. It holds for any two elements of the algebra and any real `t`.

The fact `hd` is the derivative of $U_0(t-s)U(s)$. Inside it, `h0` writes the derivative of $U_0$ with $H_0$ on the right, so that the two $H_0$ terms stand in the same position and `module` can cancel them. The fundamental theorem of calculus, applied in `key`, needs the derivative to be integrable, which follows from its continuity `hc`. Finally, `hz` evaluates the propagators at time zero.

```lean
/-- Duhamel's formula: the full propagator equals the free one plus `-i` times the integral
over `s` from `0` to `t` of `exp(-iH₀(t-s)) V exp(-i(H₀+V)s)`. -/
theorem duhamel (H₀ V : A) (t : ℝ) :
    propagator (H₀ + V) t = propagator H₀ t +
      (-Complex.I) • ∫ s in (0 : ℝ)..t,
        propagator H₀ (t - s) * V * propagator (H₀ + V) s := by
  -- differentiate the product of free evolution from s to t and full evolution up to s
  have hd : ∀ s : ℝ, HasDerivAt (fun s => propagator H₀ (t - s) * propagator (H₀ + V) s)
      ((-Complex.I) • (propagator H₀ (t - s) * V * propagator (H₀ + V) s)) s := by
    intro s
    have h0 : HasDerivAt (propagator H₀)
        (propagator H₀ (t - s) * ((-Complex.I) • H₀)) (t - s) :=
      hasDerivAt_exp_smul_const ((-Complex.I) • H₀) (t - s)
    refine ((h0.comp_const_sub t s).fun_mul
      (hasDerivAt_propagator (H₀ + V) s)).congr_deriv ?_
    simp only [smul_add, mul_smul_comm, smul_mul_assoc, add_mul, mul_add, neg_mul, mul_assoc]
    module
  have hc : Continuous fun s =>
      (-Complex.I) • (propagator H₀ (t - s) * V * propagator (H₀ + V) s) :=
    ((((continuous_propagator H₀).comp (continuous_const.sub continuous_id)).mul
      continuous_const).mul (continuous_propagator (H₀ + V))).const_smul (-Complex.I)
  have key := intervalIntegral.integral_eq_sub_of_hasDerivAt (fun s _ => hd s)
    (hc.intervalIntegrable 0 t)
  have hz : ∀ H : A, propagator H 0 = 1 := fun H => by simp [propagator]
  rw [intervalIntegral.integral_smul] at key
  simp only [sub_self, sub_zero, hz, one_mul, mul_one] at key
  rw [key]
  abel
```

## The remainder and its bound

Lean assigns the value zero to the integral of a non-integrable function, so the recursion for the Dyson terms has its intended meaning only if the integrands are integrable. The next theorem secures this by induction: if $D_k$ is continuous, the integrand is jointly continuous in `t` and `s`, and its integral up to `t` is continuous in `t`.

```lean
/-- Every Dyson term depends continuously on time. -/
theorem continuous_dysonTerm (H₀ V : A) (k : ℕ) : Continuous (dysonTerm H₀ V k) := by
  induction k with
  | zero => exact continuous_propagator H₀
  | succ k ih =>
    have h : Continuous (Function.uncurry fun t s : ℝ =>
        propagator H₀ (t - s) * V * dysonTerm H₀ V k s) :=
      (((continuous_propagator H₀).comp (continuous_fst.sub continuous_snd)).mul
        continuous_const).mul (ih.comp continuous_snd)
    exact (intervalIntegral.continuous_parametric_intervalIntegral_of_continuous h
      continuous_id).const_smul (-Complex.I)
```

The recursion $R_n\mapsto R_{n+1}$ comes next. Here `Finset.range n` is the set $\{0,\dots,n-1\}$, so the sum has $n$ terms. The step `hint` splits the integral of $U_0VR_n$ into the part containing $U$ and one integral for each Dyson term. The lemma `Finset.sum_range_succ'` separates the zeroth term from the longer sum, and `duhamel` supplies the rest.

```lean
/-- The error after `n + 1` Dyson terms is obtained from the error after `n` terms by the
same integral recursion that generates the Dyson terms. -/
theorem remainder_succ (H₀ V : A) (n : ℕ) (t : ℝ) :
    propagator (H₀ + V) t - ∑ k ∈ Finset.range (n + 1), dysonTerm H₀ V k t =
      (-Complex.I) • ∫ s in (0 : ℝ)..t, propagator H₀ (t - s) * V *
        (propagator (H₀ + V) s - ∑ k ∈ Finset.range n, dysonTerm H₀ V k s) := by
  have hc : ∀ f : ℝ → A, Continuous f →
      Continuous fun s => propagator H₀ (t - s) * V * f s := fun f hf =>
    (((continuous_propagator H₀).comp (continuous_const.sub continuous_id)).mul
      continuous_const).mul hf
  -- split the integral into the Duhamel part and the individual Dyson terms
  have hint : (∫ s in (0 : ℝ)..t, propagator H₀ (t - s) * V *
        (propagator (H₀ + V) s - ∑ k ∈ Finset.range n, dysonTerm H₀ V k s)) =
      (∫ s in (0 : ℝ)..t, propagator H₀ (t - s) * V * propagator (H₀ + V) s) -
        ∑ k ∈ Finset.range n,
          ∫ s in (0 : ℝ)..t, propagator H₀ (t - s) * V * dysonTerm H₀ V k s := by
    simp only [mul_sub, Finset.mul_sum]
    rw [intervalIntegral.integral_sub
        ((hc _ (continuous_propagator (H₀ + V))).intervalIntegrable 0 t)
        ((continuous_finsetSum _ fun k _ =>
          hc _ (continuous_dysonTerm H₀ V k)).intervalIntegrable 0 t),
      intervalIntegral.integral_finsetSum fun k _ =>
        (hc _ (continuous_dysonTerm H₀ V k)).intervalIntegrable 0 t]
  rw [Finset.sum_range_succ', duhamel H₀ V t, hint, smul_sub, Finset.smul_sum]
  simp only [dysonTerm]
  abel
```

The main theorem assumes that `H₀` and `V` are self-adjoint and that `t` is non-negative. The induction is carried out with `generalizing t`, because the error at time $t$ depends on the errors at all earlier times $s$. The bound on the integrand is `hb`: its `calc` block uses $\|abc\|\le\|a\|\|b\|\|c\|$, the norm bound for the free propagator and the induction hypothesis. The last lines integrate $s^n$ and collect the factorial.

```lean
/-- Truncation error of the Dyson series: for self-adjoint `H₀` and `V` and `t ≥ 0`, the first
`n` terms reproduce `exp(-i(H₀+V)t)` up to an error of norm at most `(t‖V‖)ⁿ/n!`. -/
theorem dyson_truncation {H₀ V : A} (h₀ : IsSelfAdjoint H₀) (hV : IsSelfAdjoint V)
    {t : ℝ} (ht : 0 ≤ t) (n : ℕ) :
    ‖propagator (H₀ + V) t - ∑ k ∈ Finset.range n, dysonTerm H₀ V k t‖ ≤
      (t * ‖V‖) ^ n / (n.factorial : ℝ) := by
  induction n generalizing t with
  | zero => simpa using norm_propagator_le_one (h₀.add hV) t
  | succ n ih =>
    rw [remainder_succ, norm_smul, norm_neg, Complex.norm_I, one_mul]
    -- free evolution does not increase the norm; the earlier error is bounded by induction
    have hb : ∀ s : ℝ, s ∈ Set.Ioc 0 t → ‖propagator H₀ (t - s) * V *
        (propagator (H₀ + V) s - ∑ k ∈ Finset.range n, dysonTerm H₀ V k s)‖ ≤
        ‖V‖ ^ (n + 1) / (n.factorial : ℝ) * s ^ n := by
      intro s hs
      have h1 := norm_propagator_le_one h₀ (t - s)
      have h2 := ih hs.1.le
      calc _ ≤ ‖propagator H₀ (t - s)‖ * ‖V‖ * ‖propagator (H₀ + V) s -
              ∑ k ∈ Finset.range n, dysonTerm H₀ V k s‖ :=
            (norm_mul_le _ _).trans
              (mul_le_mul_of_nonneg_right (norm_mul_le _ _) (norm_nonneg _))
        _ ≤ 1 * ‖V‖ * ((s * ‖V‖) ^ n / (n.factorial : ℝ)) := by gcongr
        _ = _ := by ring
    refine (intervalIntegral.norm_integral_le_of_norm_le ht (Filter.Eventually.of_forall hb)
      ((continuous_const.mul (continuous_id.pow n)).intervalIntegrable 0 t)).trans_eq ?_
    rw [intervalIntegral.integral_const_mul, integral_pow, zero_pow (Nat.succ_ne_zero n),
      sub_zero, Nat.factorial_succ, div_mul_div_comm]
    push_cast
    ring
```

## Convergence, Hermitian matrices and vanishing $H_0$

Convergence follows by squeezing the norm of the error between zero and $(t\|V\|)^n/n!$. The limit is taken at each fixed $t\ge 0$.

```lean
/-- For self-adjoint `H₀` and `V` and `t ≥ 0`, the partial sums of the Dyson series converge
in norm to the full propagator. -/
theorem dyson_tendsto {H₀ V : A} (h₀ : IsSelfAdjoint H₀) (hV : IsSelfAdjoint V)
    {t : ℝ} (ht : 0 ≤ t) :
    Filter.Tendsto (fun n : ℕ => ∑ k ∈ Finset.range n, dysonTerm H₀ V k t)
      Filter.atTop (nhds (propagator (H₀ + V) t)) := by
  rw [tendsto_iff_norm_sub_tendsto_zero]
  refine squeeze_zero (fun n => norm_nonneg _) (fun n => ?_)
    (FloorSemiring.tendsto_pow_div_factorial_atTop (t * ‖V‖))
  rw [norm_sub_rev]
  exact dyson_truncation h₀ hV ht n
```

For Hermitian matrices, the map `op` sends a matrix to the operator it defines on $\mathbb{C}^m$ with the Euclidean norm. Thus `‖op V‖` is the operator norm, which for a Hermitian matrix of non-zero size is the largest absolute value of an eigenvalue. The exponentials and integrals are formed after this conversion. Since `op` preserves sums and adjoints, the general theorem applies directly.

```lean
/-- The truncation bound for Hermitian matrices `H₀` and `V` and `t ≥ 0`, with matrices acting
as operators on Euclidean space and measured in the operator norm. -/
theorem matrix_dyson_truncation {m : Type*} [Fintype m] [DecidableEq m]
    {H₀ V : Matrix m m ℂ} (h₀ : H₀.IsHermitian) (hV : V.IsHermitian)
    {t : ℝ} (ht : 0 ≤ t) (n : ℕ) :
    let op := Matrix.toEuclideanCLM (n := m) (𝕜 := ℂ)
    ‖propagator (op (H₀ + V)) t - ∑ k ∈ Finset.range n, dysonTerm (op H₀) (op V) k t‖ ≤
      (t * ‖op V‖) ^ n / (n.factorial : ℝ) := by
  intro op
  have h1 : IsSelfAdjoint H₀ := h₀
  have h2 : IsSelfAdjoint V := hV
  rw [map_add]
  exact dyson_truncation (h1.map op) (h2.map op) ht n
```

This is the version that fits a Hamiltonian represented in a finite orthonormal basis. The kinetic energy and the Coulomb interaction of a real molecule are unbounded operators, so passing from the matrix model to the molecule requires a separate estimate of the basis-set error.

The last theorem identifies the terms for $H_0=0$. Its induction integrates $s^k/k!$ at each step, as in the derivation above, and it requires neither self-adjointness nor a sign condition on `t`.

```lean
/-- Without a free Hamiltonian, the `k`-th Dyson term is the `k`-th Taylor term
`(-iVt)ᵏ/k!` of the exponential. -/
theorem dysonTerm_zero_free (V : A) (k : ℕ) (t : ℝ) :
    dysonTerm 0 V k t = (t ^ k / (k.factorial : ℝ)) • ((-Complex.I) • V) ^ k := by
  have h1 : ∀ r : ℝ, propagator (0 : A) r = 1 := fun r => by simp [propagator]
  induction k generalizing t with
  | zero => simp [dysonTerm, h1]
  | succ k ih =>
    simp only [dysonTerm, ih, h1, one_mul, mul_smul_comm]
    rw [intervalIntegral.integral_smul_const, intervalIntegral.integral_div, integral_pow,
      smul_comm, ← smul_mul_assoc, ← pow_succ', zero_pow (Nat.succ_ne_zero k), sub_zero,
      div_div, Nat.factorial_succ]
    push_cast
    rfl

end

end DysonSeries
```

```lean
#print axioms DysonSeries.dyson_truncation
#print axioms DysonSeries.dyson_tendsto
#print axioms DysonSeries.matrix_dyson_truncation
#print axioms DysonSeries.dysonTerm_zero_free
```

```
'DysonSeries.dyson_truncation' depends on axioms: [propext, Classical.choice, Quot.sound]
'DysonSeries.dyson_tendsto' depends on axioms: [propext, Classical.choice, Quot.sound]
'DysonSeries.matrix_dyson_truncation' depends on axioms: [propext, Classical.choice, Quot.sound]
'DysonSeries.dysonTerm_zero_free' depends on axioms: [propext, Classical.choice, Quot.sound]
```
